import Mathlib

/-!
# Noise floor and anharmonic bias of a relaxation with stochastic forces

A relaxation with noisy forces takes steps x → x + a(−E′(x) + ξ), where a is the step size and ξ independent zero-mean Gaussian noise of standard deviation sig. Around a minimum, E = lam·(x²/2 + gam·x³/6 + eta·x⁴/24): lam is the curvature, gam and eta the third and fourth derivatives divided by lam. The contraction factor is r = 1 − a·lam, and vh or v is the harmonic stationary variance. For weak noise and a run staying in one well, mo2, mo3, mo4 are the stationary moments ⟨x²⟩, ⟨x³⟩, ⟨x⁴⟩ through order sig⁴. Bs is the factor in mo3 = −(3/2)·gam·Bs·v²; Cs·v and Ks·v are the relative anharmonic corrections to ⟨x²⟩ and the mean energy. The leading shift of the mean position is bs = −gam·v/2. For long runs, es = sig/(lam·√nn) is the standard error of the average of nn iterates.
-/

open Real

namespace NoiseFloorAndAnharmonicBiasOf

/-- The value vh = a·sig²/(lam·(2 − a·lam)) satisfies the stationarity equation for the variance in a harmonic well, vh = (1 − a·lam)²·vh + a²·sig². -/
theorem harmonic_variance_solves_stationarity_equation (lam sig a vh : ℝ) (hlam : 0 < lam) (hsig : 0 < sig) (ha : 0 < a)
    (hne : lam * (2 - a * lam) ≠ 0) (evh : vh = a * sig ^ 2 / (lam * (2 - a * lam))) :
    vh = (1 - a * lam) ^ 2 * vh + a ^ 2 * sig ^ 2 := by
  subst evh
  grind

/-- With the step a = (1 − r)/lam and r > 0, the harmonic variance equals (sig²/lam²)·(1 − r)/(1 + r). -/
theorem harmonic_variance_in_terms_of_contraction_factor (lam sig r : ℝ) (hlam : 0 < lam) (hsig : 0 < sig) (hr : 0 < r)
    (hne : lam * (2 - (1 - r) / lam * lam) ≠ 0) :
    (1 - r) / lam * sig ^ 2 / (lam * (2 - (1 - r) / lam * lam)) = sig ^ 2 / lam ^ 2 * (1 - r) / (1 + r) := by
  grind

/-- The harmonic excess energy lam·vh/2 of one mode equals a·sig²/(2·(2 − a·lam)). -/
theorem harmonic_excess_energy_per_mode (lam sig a vh : ℝ) (hlam : 0 < lam) (hsig : 0 < sig) (ha : 0 < a)
    (hne : lam * (2 - a * lam) ≠ 0) (hne1 : 2 * (2 - a * lam) ≠ 0)
    (evh : vh = a * sig ^ 2 / (lam * (2 - a * lam))) :
    lam * vh / 2 = a * sig ^ 2 / (2 * (2 - a * lam)) := by
  subst evh
  field_simp

/-- For the Newton step a = 1/lam, the harmonic excess energy of one mode equals sig²/(2·lam). -/
theorem harmonic_excess_energy_for_newton_step (lam sig : ℝ) (hlam : 0 < lam) (hsig : 0 < sig) (hne : lam * (2 - 1 / lam * lam) ≠ 0) :
    lam * (1 / lam * sig ^ 2 / (lam * (2 - 1 / lam * lam))) / 2 = sig ^ 2 / (2 * lam) := by
  field_simp
  ring

/-- The Gaussian value mo4 = 3v² satisfies the leading-order stationarity equation for the fourth moment, with the second moment set to v. -/
theorem gaussian_fourth_moment_solves_stationarity_equation (v r mo4 : ℝ) (hv : 0 < v) (hr : 0 < r) (emo4 : mo4 = 3 * v ^ 2) :
    mo4 = r ^ 4 * mo4 + 6 * r ^ 2 * (1 - r ^ 2) * v * v + 3 * (1 - r ^ 2) ^ 2 * v ^ 2 := by
  subst emo4
  ring

/-- Inserting the moments mo2 = v·(1 + Cs·v), mo3 = −(3/2)·gam·Bs·v² and mo4 = 3v² into the mean energy lam·(mo2/2 + gam·mo3/6 + eta·mo4/24) gives (lam·v/2)·(1 + Ks·v), where Ks = Cs − gam²·Bs/2 + eta/4. -/
theorem anharmonic_excess_energy_from_moments (gam eta lam v r Bs Cs Ks mo2 mo3 mo4 : ℝ) (hgam : 0 < gam) (heta : 0 < eta)
    (hlam : 0 < lam) (hv : 0 < v) (hr : 0 < r)
    (eBs : Bs = (1 + r + 3 * r ^ 2) / (1 + r + r ^ 2))
    (eCs : Cs = (3 / 4 * gam ^ 2 * (2 * r * Bs + 1 - r) - r * eta) / (1 + r))
    (eKs : Ks = Cs - gam ^ 2 * Bs / 2 + eta / 4) (emo2 : mo2 = v * (1 + Cs * v))
    (emo3 : mo3 = (-3) / 2 * gam * Bs * v ^ 2) (emo4 : mo4 = 3 * v ^ 2) :
    lam * (mo2 / 2 + gam * mo3 / 6 + eta * mo4 / 24) = lam * v / 2 * (1 + Ks * v) := by
  subst emo4 emo3 emo2 eKs eCs eBs
  ring

/-- At r = 1, the small-step limit, the expression for the correction coefficient Cs of the mean square displacement equals 5·gam²/4 − eta/2. -/
theorem mean_square_correction_coefficient_at_small_step (gam eta : ℝ) (hgam : 0 < gam) (heta : 0 < eta) :
    (3 / 4 * gam ^ 2 * (2 * 1 * ((1 + 1 + 3 * 1 ^ 2) / (1 + 1 + 1 ^ 2)) + 1 - 1) - 1 * eta) / (1 + 1) = 5 * gam ^ 2 / 4 - eta / 2 := by
  ring

/-- At r = 1, the small-step limit, the expression for the correction coefficient Ks of the excess energy equals 5·gam²/12 − eta/4. -/
theorem energy_correction_coefficient_at_small_step (gam eta : ℝ) (hgam : 0 < gam) (heta : 0 < eta) :
    (3 / 4 * gam ^ 2 * (2 * 1 * ((1 + 1 + 3 * 1 ^ 2) / (1 + 1 + 1 ^ 2)) + 1 - 1) - 1 * eta) / (1 + 1) - gam ^ 2 * ((1 + 1 + 3 * 1 ^ 2) / (1 + 1 + 1 ^ 2)) / 2 + eta / 4 = 5 * gam ^ 2 / 12 - eta / 4 := by
  ring

/-- For the leading-order shift bs, the number of iterates sig²/(lam²·bs²) at which the standard error equals the size of the shift is (4·lam²/(gam²·sig²))·((1 + r)/(1 − r))². -/
theorem iterate_count_where_shift_equals_standard_error (gam lam sig r bs : ℝ) (hgam : 0 < gam) (hlam : 0 < lam) (hsig : 0 < sig) (hr : 0 < r)
    (hne : lam ^ 2 * bs ^ 2 ≠ 0) (hne1 : 1 - r ≠ 0)
    (ebs : bs = (-gam) / 2 * sig ^ 2 / lam ^ 2 * (1 - r) / (1 + r)) :
    sig ^ 2 / (lam ^ 2 * bs ^ 2) = 4 * lam ^ 2 / (gam ^ 2 * sig ^ 2) * ((1 + r) / (1 - r)) ^ 2 := by
  subst ebs
  field_simp
  ring

/-- With the noise written as sig = lam·es·√nn, the leading-order shift equals −(gam/2)·((1 − r)/(1 + r))·nn·es². At fixed standard error es and fixed r, it is proportional to the number of iterates nn. -/
theorem shift_proportional_to_iterate_count_at_fixed_standard_error (gam lam nn es r : ℝ) (hgam : 0 < gam) (hlam : 0 < lam) (hnn : 0 < nn) (hes : 0 < es)
    (hr : 0 < r) :
    (-gam) / 2 * (lam * es * √nn) ^ 2 / lam ^ 2 * (1 - r) / (1 + r) = (-gam) / 2 * (1 - r) / (1 + r) * nn * es ^ 2 := by
  field_simp
  rw [Real.sq_sqrt (by positivity)]
  ring

end NoiseFloorAndAnharmonicBiasOf
